import Mathlib

/-!
# Bloch-to-Néel transition of a domain wall driven by interfacial DMI

A straight up-to-down domain wall lies in a film with energy density As|m′|²+Ks(1−m_z²)+Kd·m_x²+Ds(m_x·m_z′−m_z·m_x′), where m is the unit magnetisation and ′ means d/dx along the wall normal. As is the exchange stiffness, Ks the effective perpendicular anisotropy, Kd the wall's magnetostatic anisotropy, Ds the interfacial Dzyaloshinskii–Moriya (DMI) constant. The wall angle ph is measured from the normal (Néel: 0, π; Bloch: ±π/2). Dl=√(As/Ks) is the wall-width parameter; uu and us both denote the reduced DMI π·Ds/(4·Dl·Kd).

Two results, to leading order in Kd/Ks, are premises. The energy per area, minus the Bloch wall's, is sg=2·Dl·Kd·cos²(ph)−π·Ds·cos(ph). Gilbert dynamics with damping al gives pd=al·ff/(1+al²) and qd=−pd/al, with driving term ff=sin(ph)(cos(ph)−us). Here pd and qd are the derivatives of ph and of the wall position (in units of Dl) with respect to τ=2γ·Kd·t/M_s (γ: gyromagnetic ratio, t: time, M_s: saturation magnetisation).
-/

open Real

namespace BlochToNElTransitionOf

/-- The leading-order wall energy, measured from that of the Bloch wall, equals the angle-independent term −2·Dl·Kd·uu² plus 2·Dl·Kd·(cos ph − uu)². -/
theorem wall_energy_completed_square (As Ks Kd Ds ph Dl sg uu : ℝ) (hAs : 0 < As) (hKs : 0 < Ks) (hKd : 0 < Kd)
    (eDl : Dl = √(As / Ks)) (esg : sg = 2 * Dl * Kd * (cos ph) ^ 2 - π * Ds * cos ph)
    (euu : uu = π * Ds / (4 * Dl * Kd)) :
    sg = (-2) * Dl * Kd * uu ^ 2 + 2 * Dl * Kd * (cos ph - uu) ^ 2 := by
  subst euu esg eDl
  field_simp
  ring

/-- The amount 2·Dl·Kd·uu² subtracted in the completed-square form of the wall energy equals π²·Ds²/(8·Dl·Kd). -/
theorem energy_offset_in_terms_of_dmi (As Ks Kd Ds Dl uu : ℝ) (hAs : 0 < As) (hKs : 0 < Ks) (hKd : 0 < Kd)
    (eDl : Dl = √(As / Ks)) (euu : uu = π * Ds / (4 * Dl * Kd)) :
    2 * Dl * Kd * uu ^ 2 = π ^ 2 * Ds ^ 2 / (8 * Dl * Kd) := by
  subst euu eDl
  field_simp
  ring

/-- The rotation rate pd = al·ff/(1 + al²) and the wall velocity qd = −pd/al satisfy al·pd − qd = ff, a solvability condition of the equation of motion. -/
theorem wall_rates_satisfy_solvability_condition (al ph us ff pd qd : ℝ) (hal : 0 < al) (eff : ff = sin ph * (cos ph - us))
    (epd : pd = al / (1 + al ^ 2) * ff) (eqd : qd = (-pd) / al) :
    al * pd - qd = ff := by
  subst eqd epd eff
  field_simp
  ring

/-- At the Néel wall ph = 0, the derivative of the driving term sin ph·(cos ph − us) with respect to the wall angle is 1 − us. -/
theorem driving_term_slope_at_neel_wall_zero (us : ℝ) :
    deriv (fun ph ↦ sin ph * (cos ph - us)) 0 = 1 - us := by
  have hder : HasDerivAt (fun ph ↦ sin ph * (cos ph - us)) _ 0 :=
    (hasDerivAt_id' _).sin.fun_mul ((hasDerivAt_id' _).cos.sub_const us)
  rw [hder.deriv]
  norm_num

/-- At the Néel wall of opposite chirality, ph = π, the derivative of the driving term with respect to the wall angle is 1 + us. -/
theorem driving_term_slope_at_neel_wall_pi (us : ℝ) :
    deriv (fun ph ↦ sin ph * (cos ph - us)) π = 1 + us := by
  have hder : HasDerivAt (fun ph ↦ sin ph * (cos ph - us)) _ π :=
    (hasDerivAt_id' _).sin.fun_mul ((hasDerivAt_id' _).cos.sub_const us)
  rw [hder.deriv]
  simp
  ring

/-- Minus the derivative of the leading-order wall energy with respect to the wall angle, divided by 4·Dl·Kd, equals the driving term sin ph·(cos ph − uu). -/
theorem driving_term_is_negative_energy_gradient (As Ks Kd Ds ph Dl uu : ℝ) (hAs : 0 < As) (hKs : 0 < Ks) (hKd : 0 < Kd)
    (eDl : Dl = √(As / Ks)) (euu : uu = π * Ds / (4 * Dl * Kd)) :
    (-deriv (fun ph ↦ 2 * √(As / Ks) * Kd * (cos ph) ^ 2 - π * Ds * cos ph) ph) / (4 * Dl * Kd) = sin ph * (cos ph - uu) := by
  subst euu eDl
  have hder : HasDerivAt (fun ph ↦ 2 * √(As / Ks) * Kd * (cos ph) ^ 2 - π * Ds * cos ph) _ ph :=
    (((hasDerivAt_id' _).cos.fun_pow 2).const_mul (2 * √(As / Ks) * Kd)).fun_sub ((hasDerivAt_id' _).cos.const_mul (π * Ds))
  rw [hder.deriv]
  field_simp
  ring

end BlochToNElTransitionOf
